import Mathlib

/-!
# Oxygen atoms in a flow tube with wall and three-body loss

Oxygen flows steadily through a tube, first through a plasma section that dissociates O₂, then through a section without plasma. Pressure, temperature and flow velocity are uniform, O atoms are a small fraction of the gas, their density is uniform over each cross-section, and axial diffusion is neglected. Atoms are lost only at the wall, at the rate k·n per volume for atom density n, and by O + O + M → O₂ + M, at the rate b·n². Here b = 2k₃n_g, with k₃n_g n² the number of reaction events per volume and time and n_g the total particle density.

In the plasma section, g is the number of O atoms produced per volume and time, nss the steady atom density, and Ss = √(1 + 4bg/k²). Downstream, t is the time since the gas left the plasma section, q the atom density at t = 0, and ndn the density at time t.
-/

open Real

namespace OxygenAtomsInAFlowTube

/-- The local exponent d ln nss / d ln g of the steady atom density with respect to the production rate, at fixed k and b, equals (1 + Ss)/(2·Ss). -/
theorem local_exponent_of_steady_density (k b g Ss nss : ℝ) (hk : 0 < k) (hb : 0 < b) (hg : 0 < g) (hne : nss ≠ 0)
    (eSs : Ss = √(1 + 4 * b * g / k ^ 2))
    (enss : nss = k / (2 * b) * (√(1 + 4 * b * g / k ^ 2) - 1)) :
    g / nss * deriv (fun g ↦ k / (2 * b) * (√(1 + 4 * b * g / k ^ 2) - 1)) g = (1 + Ss) / (2 * Ss) := by
  subst enss eSs
  have hder : HasDerivAt (fun g ↦ k / (2 * b) * (√(1 + 4 * b * g / k ^ 2) - 1)) _ g :=
    ((((((hasDerivAt_id' _).const_mul (4 * b)).div_const (k ^ 2)).const_add 1).sqrt (by positivity)).sub_const 1).const_mul (k / (2 * b))
  rw [hder.deriv]
  grind

/-- The expression for the downstream atom density satisfies the rate equation dn/dt = −k·n − b·n², with wall loss and three-body loss. -/
theorem downstream_density_satisfies_rate_equation (k b t q ndn : ℝ) (hk : 0 < k) (hb : 0 < b) (ht : 0 < t) (hq : 0 < q)
    (hne : 1 + b * q / k * (1 - exp ((-k) * t)) ≠ 0)
    (endn : ndn = q * exp ((-k) * t) / (1 + b * q / k * (1 - exp ((-k) * t)))) :
    deriv (fun t ↦ q * exp ((-k) * t) / (1 + b * q / k * (1 - exp ((-k) * t)))) t = (-k) * ndn - b * ndn ^ 2 := by
  subst endn
  have hder : HasDerivAt (fun t ↦ q * exp ((-k) * t) / (1 + b * q / k * (1 - exp ((-k) * t)))) _ t :=
    (((hasDerivAt_id' _).const_mul (-k)).exp.const_mul q).fun_div (((((hasDerivAt_id' _).const_mul (-k)).exp.const_sub 1).const_mul (b * q / k)).const_add 1) hne
  rw [hder.deriv]
  field_simp

/-- At t = 0 the expression for the downstream atom density takes the value q. -/
theorem downstream_density_at_time_zero (k b q : ℝ) (hk : 0 < k) (hb : 0 < b) (hq : 0 < q)
    (hne : 1 + b * q / k * (1 - exp ((-k) * 0)) ≠ 0) :
    q * exp ((-k) * 0) / (1 + b * q / k * (1 - exp ((-k) * 0))) = q := by
  norm_num

/-- The time derivative of (k/b)·ln[1 + (b·q/k)(1 − exp(−k·t))] is k·ndn, the rate per volume at which atoms are lost at the wall downstream. -/
theorem deriv_cumulative_wall_loss (k b t q ndn : ℝ) (hk : 0 < k) (hb : 0 < b) (ht : 0 < t) (hq : 0 < q)
    (hne : 1 + b * q / k * (1 - exp ((-k) * t)) ≠ 0)
    (endn : ndn = q * exp ((-k) * t) / (1 + b * q / k * (1 - exp ((-k) * t)))) :
    deriv (fun t ↦ k / b * log (1 + b * q / k * (1 - exp ((-k) * t)))) t = k * ndn := by
  subst endn
  have hder : HasDerivAt (fun t ↦ k / b * log (1 + b * q / k * (1 - exp ((-k) * t)))) _ t :=
    ((((((hasDerivAt_id' _).const_mul (-k)).exp.const_sub 1).const_mul (b * q / k)).const_add 1).log hne).const_mul (k / b)
  rw [hder.deriv]
  field_simp

end OxygenAtomsInAFlowTube
